import Mathlib

/-!
# Deflection of a clamped capacitor pillar held by a support lattice

A ruthenium capacitor pillar of height L and uniform bending stiffness EI is clamped at its base and carries a uniform lateral load q per unit length. A rigid lattice at a single height stops displacement there but leaves rotation free. The pillar is linear elastic, slopes are small, and shear deformation and axial force are neglected.

Heights are divided by L and deflections by qL⁴/EI, positive in the direction of the load. In these units, sa is the lattice height, y a height on the pillar, span the deflection at y below the lattice, and tip the deflection at the free end. The lattice pushes against the load with force rho·qL. The slope theta is the derivative of span with respect to y at y = sa. As a polynomial in y, span has a double root at 0 and single roots at sa and r.
-/

open Real

namespace DeflectionOfAClampedCapacitorPillar

/-- The tip deflection of the free pillar, 1/8, minus the amount by which the lattice force pulls the tip back equals the factored expression for tip. -/
theorem tip_deflection_from_load_and_lattice_force (sa rho tip : ℝ) (hsa : 0 < sa) (erho : rho = (6 - 4 * sa + sa ^ 2) / (8 * sa))
    (etip : tip = (1 - sa) * (6 * (1 - sa) ^ 2 - sa ^ 3) / 48) :
    1 / 8 - rho * sa ^ 2 * (3 - sa) / 6 = tip := by
  subst etip erho
  field_simp
  ring

/-- Below the lattice, the deflection due to the load minus the part removed by the lattice force equals the quartic with a double root at the clamp and single roots at sa and r. -/
theorem deflection_below_lattice_factored (y sa rho r span : ℝ) (hy : 0 < y) (hsa : 0 < sa)
    (erho : rho = (6 - 4 * sa + sa ^ 2) / (8 * sa)) (er : r = 6 - 3 / sa - 3 * sa / 2)
    (espan : span = y ^ 2 * (sa - y) * (r - y) / 24) :
    y ^ 2 * (6 - 4 * y + y ^ 2) / 24 - rho * y ^ 2 * (3 * sa - y) / 6 = span := by
  subst espan er erho
  field_simp
  ring

/-- The derivative of the quartic deflection curve with respect to height, taken at the lattice, is sa(5sa² − 12sa + 6)/48. -/
theorem slope_at_lattice (sa theta : ℝ) (hsa : 0 < sa) (etheta : theta = sa * (5 * sa ^ 2 - 12 * sa + 6) / 48) :
    deriv (fun y ↦ y ^ 2 * (sa - y) * (6 - 3 / sa - 3 * sa / 2 - y) / 24) sa = theta := by
  subst etheta
  have hder : HasDerivAt (fun y ↦ y ^ 2 * (sa - y) * (6 - 3 / sa - 3 * sa / 2 - y) / 24) _ sa :=
    ((((hasDerivAt_id' _).fun_pow 2).fun_mul ((hasDerivAt_id' _).const_sub sa)).fun_mul ((hasDerivAt_id' _).const_sub (6 - 3 / sa - 3 * sa / 2))).div_const 24
  rw [hder.deriv]
  field_simp
  ring

/-- The slope at the lattice times the length above it, plus the tip deflection of that upper part bending as a cantilever, equals the factored expression for tip. -/
theorem tip_deflection_from_slope_and_overhang (sa tip : ℝ) (hsa : 0 < sa) (etip : tip = (1 - sa) * (6 * (1 - sa) ^ 2 - sa ^ 3) / 48) :
    sa * (5 * sa ^ 2 - 12 * sa + 6) / 48 * (1 - sa) + (1 - sa) ^ 2 * (6 * (1 - sa) ^ 2 - 4 * (1 - sa) * (1 - sa) + (1 - sa) ^ 2) / 24 = tip := by
  subst etip
  ring

end DeflectionOfAClampedCapacitorPillar
